import Mathlib

/-!
# Pull-in of an electrostatically driven plate on a spring

A plate of area Ax hangs on a linear spring of stiffness kx above a fixed electrode. Its displacement x is counted towards the electrode, gx is the gap at x = 0, and px is the vacuum permittivity ε₀. The field is uniform, and an ideal source fixes the voltage V. Balancing the spring force against the electrostatic attraction gives the squared equilibrium voltage V² = 2·kx·x·(gx − x)²/(px·Ax), which is taken as a premise. Static pull-in occurs at x = gx/3, at the voltage V_PI.

The plate starts at rest there, and the voltage steps above V_PI. Then q = V²/V_PI² − 1 is the fractional excess of the squared voltage, and w, defined by x = gx/3 + (2·gx/3)·w, is the fraction of the remaining travel covered. The combination q + w² is a factor of the plate's squared undamped speed.
-/

open Real

namespace PullInOfAnElectrostaticallyDriven

/-- The derivative of the squared equilibrium voltage with respect to the displacement x is 2·kx·(gx − x)·(gx − 3x)/(px·Ax). -/
theorem deriv_squared_equilibrium_voltage (x kx gx px Ax : ℝ) (hx : 0 < x) (hkx : 0 < kx) (hgx : 0 < gx) (hpx : 0 < px)
    (hAx : 0 < Ax) :
    deriv (fun x ↦ 2 * kx * x * (gx - x) ^ 2 / (px * Ax)) x = 2 * kx * (gx - x) * (gx - 3 * x) / (px * Ax) := by
  have hder : HasDerivAt (fun x ↦ 2 * kx * x * (gx - x) ^ 2 / (px * Ax)) _ x :=
    (((hasDerivAt_id' _).const_mul (2 * kx)).fun_mul (((hasDerivAt_id' _).const_sub gx).fun_pow 2)).div_const (px * Ax)
  rw [hder.deriv]
  ring

/-- At the pull-in position x = gx/3, the squared equilibrium voltage equals 8·kx·gx³/(27·px·Ax). -/
theorem squared_equilibrium_voltage_at_third_of_gap (kx gx px Ax : ℝ) (hkx : 0 < kx) (hgx : 0 < gx) (hpx : 0 < px) (hAx : 0 < Ax) :
    2 * kx * (gx / 3) * (gx - gx / 3) ^ 2 / (px * Ax) = 8 * kx * gx ^ 3 / (27 * px * Ax) := by
  ring

/-- For a positive excess q of the squared voltage and a positive travel fraction w, the difference between q + w² and 2·√q·w is the square (w − √q)². -/
theorem excess_plus_travel_sq_minus_cross_term_eq_square (q w : ℝ) (hq : 0 < q) (hw : 0 < w) :
    q + w ^ 2 - 2 * √q * w = (w - √q) ^ 2 := by
  grind

end PullInOfAnElectrostaticallyDriven
